import Mathlib

/-!
# Lossless, resonant STIRAP with a uniform ramp: the amplitudes satisfy their equations of motion

In stimulated Raman adiabatic passage (STIRAP), a pump tone couples ladder levels 1 and 2 with Rabi frequency Ω sin θ, and a Stokes tone couples levels 2 and 3 with Ω cos θ. Assume the rotating-wave approximation, each tone acting on its own transition alone, no decay, no detuning, and constant Ω and dθ/dt (the uniform ramp).

Om is Ω, nu is ν = dθ/dt, and tt is the time t; all three are positive. lam is the angular frequency λ = √(ν² + Ω²/4). From the level amplitudes c₁, c₂, c₃ form the dark amplitude d = c₁ cos θ − c₃ sin θ, the bright amplitude b = c₁ sin θ + c₃ cos θ and the middle amplitude m = ic₂. dS, bS and mS are their closed forms for a start in level 1 at θ = 0. Primes denote time derivatives.
-/

open Real

namespace LosslessResonantStirapWithAUniform

/-- The dark amplitude d = 1 − (ν²/λ²)(1 − cos λt) satisfies d′ = −νb, where b = (ν/λ) sin λt is the bright amplitude. -/
theorem dark_amplitude_satisfies_equation_of_motion (Om nu tt lam bS : ℝ) (hOm : 0 < Om) (hnu : 0 < nu) (htt : 0 < tt)
    (elam : lam = √(nu ^ 2 + Om ^ 2 / 4)) (ebS : bS = nu / lam * sin (lam * tt)) :
    deriv (fun tt ↦ 1 - nu ^ 2 / (√(nu ^ 2 + Om ^ 2 / 4)) ^ 2 * (1 - cos (√(nu ^ 2 + Om ^ 2 / 4) * tt))) tt = (-nu) * bS := by
  subst ebS elam
  have hder : HasDerivAt (fun tt ↦ 1 - nu ^ 2 / (√(nu ^ 2 + Om ^ 2 / 4)) ^ 2 * (1 - cos (√(nu ^ 2 + Om ^ 2 / 4) * tt))) _ tt :=
    ((((hasDerivAt_id' _).const_mul (√(nu ^ 2 + Om ^ 2 / 4))).cos.const_sub 1).const_mul (nu ^ 2 / (√(nu ^ 2 + Om ^ 2 / 4)) ^ 2)).const_sub 1
  rw [hder.deriv]
  field_simp

/-- The bright amplitude b = (ν/λ) sin λt satisfies b′ = νd − Ωm/2, where d = 1 − (ν²/λ²)(1 − cos λt) is the dark amplitude and m = (νΩ/(2λ²))(1 − cos λt) is the middle amplitude. -/
theorem bright_amplitude_satisfies_equation_of_motion (Om nu tt lam dS mS : ℝ) (hOm : 0 < Om) (hnu : 0 < nu) (htt : 0 < tt)
    (elam : lam = √(nu ^ 2 + Om ^ 2 / 4))
    (edS : dS = 1 - nu ^ 2 / lam ^ 2 * (1 - cos (lam * tt)))
    (emS : mS = nu * Om / (2 * lam ^ 2) * (1 - cos (lam * tt))) :
    deriv (fun tt ↦ nu / √(nu ^ 2 + Om ^ 2 / 4) * sin (√(nu ^ 2 + Om ^ 2 / 4) * tt)) tt = nu * dS - Om * mS / 2 := by
  subst emS edS elam
  have hder : HasDerivAt (fun tt ↦ nu / √(nu ^ 2 + Om ^ 2 / 4) * sin (√(nu ^ 2 + Om ^ 2 / 4) * tt)) _ tt :=
    ((hasDerivAt_id' _).const_mul (√(nu ^ 2 + Om ^ 2 / 4))).sin.const_mul (nu / √(nu ^ 2 + Om ^ 2 / 4))
  rw [hder.deriv]
  field_simp
  rw [Real.sq_sqrt (by positivity)]
  ring

/-- The middle amplitude m = (νΩ/(2λ²))(1 − cos λt) satisfies m′ = Ωb/2, where b = (ν/λ) sin λt is the bright amplitude. -/
theorem middle_amplitude_satisfies_equation_of_motion (Om nu tt lam bS : ℝ) (hOm : 0 < Om) (hnu : 0 < nu) (htt : 0 < tt)
    (elam : lam = √(nu ^ 2 + Om ^ 2 / 4)) (ebS : bS = nu / lam * sin (lam * tt)) :
    deriv (fun tt ↦ nu * Om / (2 * (√(nu ^ 2 + Om ^ 2 / 4)) ^ 2) * (1 - cos (√(nu ^ 2 + Om ^ 2 / 4) * tt))) tt = Om * bS / 2 := by
  subst ebS elam
  have hder : HasDerivAt (fun tt ↦ nu * Om / (2 * (√(nu ^ 2 + Om ^ 2 / 4)) ^ 2) * (1 - cos (√(nu ^ 2 + Om ^ 2 / 4) * tt))) _ tt :=
    (((hasDerivAt_id' _).const_mul (√(nu ^ 2 + Om ^ 2 / 4))).cos.const_sub 1).const_mul (nu * Om / (2 * (√(nu ^ 2 + Om ^ 2 / 4)) ^ 2))
  rw [hder.deriv]
  field_simp

end LosslessResonantStirapWithAUniform
